import Mathlib

/-!
# Shrinkage prediction of etch chamber offsets

The etch rate of a wafer is modelled as a population mean plus a chamber offset plus wafer scatter. Offsets and scatter terms have mean zero and are mutually uncorrelated; where an offset is held fixed, the scatter is independent of it. vA is the variance of the offsets, vE the scatter variance of a single wafer, n the number of wafers per chamber, and v = vE/n the scatter variance of a chamber's mean rate.

The raw deviation is the chamber's mean rate minus the population mean. An offset is predicted by a positive multiple q of it, with mean squared error Q. The shrinkage factor is the multiple vA/(vA + v), called kk when written with n and vE, and kf when written with v. m is the number of chambers whose mean rates are averaged to estimate the population mean.
-/

open Real

namespace ShrinkagePredictionOfEtchChamberOffsets

/-- The mean squared error of predicting the offset by q times the raw deviation is (vA + vE/n)(q − kk)² plus a term that does not depend on q. -/
theorem mean_squared_error_complete_square (vA vE n q Q kk : ℝ) (hvA : 0 < vA) (hvE : 0 < vE) (hn : 0 < n) (hq : 0 < q)
    (eQ : Q = vA - 2 * q * vA + q ^ 2 * (vA + vE / n)) (ekk : kk = n * vA / (n * vA + vE)) :
    Q = (vA + vE / n) * (q - kk) ^ 2 + vA * vE / (n * vA + vE) := by
  subst ekk eQ
  field_simp
  ring

/-- The mean squared error of the shrinkage prediction equals the scatter variance of a plain mean over n + vE/vA wafers. -/
theorem shrinkage_error_eq_scatter_variance_with_extra_wafers (vA vE n : ℝ) (hvA : 0 < vA) (hvE : 0 < vE) (hn : 0 < n) :
    vE / (n + vE / vA) = vA * vE / (n * vA + vE) := by
  field_simp

/-- When the population mean is replaced by the average of m chamber means, the offset and scatter contributions to the mean squared error add up to the error for a known mean plus kf·vA/m. -/
theorem error_with_estimated_population_mean (vA v m kf : ℝ) (hvA : 0 < vA) (hv : 0 < v) (hm : 0 < m) (ekf : kf = vA / (vA + v)) :
    vA * ((1 - kf * (1 - 1 / m)) ^ 2 + (m - 1) * kf ^ 2 / m ^ 2) + v * kf ^ 2 * ((1 - 1 / m) ^ 2 + (m - 1) / m ^ 2) = vA * v / (vA + v) + kf * vA / m := by
  subst ekf
  field_simp
  ring

/-- For a chamber whose squared offset is 2·vA + v, the shrinkage prediction has the same mean squared error over the scatter as the raw deviation, namely v. -/
theorem shrinkage_error_eq_raw_error_at_threshold_offset (vA v kf : ℝ) (hvA : 0 < vA) (hv : 0 < v) (ekf : kf = vA / (vA + v)) :
    (1 - kf) ^ 2 * (2 * vA + v) + kf ^ 2 * v = v := by
  subst ekf
  field_simp
  ring

/-- The squared bias averaged over the population of chambers, plus the scatter variance of the shrinkage prediction, equals vA·v/(vA + v). -/
theorem population_average_of_fixed_offset_error (vA v kf : ℝ) (hvA : 0 < vA) (hv : 0 < v) (ekf : kf = vA / (vA + v)) :
    (1 - kf) ^ 2 * vA + kf ^ 2 * v = vA * v / (vA + v) := by
  subst ekf
  field_simp
  ring

end ShrinkagePredictionOfEtchChamberOffsets
